import Mathlib

/-!
# Algebraic steps for the λ⁻⁵ term in the third-order partial-wave increments of 1s² ions

In the 1/Z expansion for a nonrelativistic 1s² ion, the third-order energy increment of partial wave l has, under regularity assumptions, a λ⁻⁵ term (λ=l+½) proportional to Ω = ∬T/(k²Δ) dp dk, over k≥1 and k−1≤p≤k+1.

Wave l couples to a higher wave l′ through multipole j of 1/r₁₂; k=(l′+½)/λ and p=(j+½)/λ. The triangle with sides 1, k, p has area Δ, semiperimeter hh and shape parameters a, b. The factor T = 1/σ + (1+k)/σ² + 2k/σ³, with σ=2·hh, comes from integrating over ln(r₁/r₂).

Substituting a=m/(1+v²), b=v²/(1+v²), m=cos²α and integrating over v leaves an arsinh term plus q·Rm, where q2=q²=m/(1+m). Integration by parts in α turns the arsinh term into −(7/2)(1−m)q. Pm is the final integrand: Ω = 2∫Pm dτ over 0≤τ≤π/4, with m=cos 2τ. The theorems check algebraic steps of this evaluation.
-/

open Real

namespace AlgebraicStepsForTheTermIn

/-- For the sides 1, k = (1−b)/(1−a) and p = (a+b)/(1−a), with a, b > 0 and a ≠ 1, Heron's product hh(hh−1)(hh−k)(hh−p) for the squared area equals ab(1−a−b)/(1−a)⁴. -/
theorem heron_product_in_shape_parameters (a b k p hh : ℝ) (ha : 0 < a) (hb : 0 < b) (hne : 1 - a ≠ 0) (hne1 : (1 - a) ^ 4 ≠ 0)
    (ek : k = (1 - b) / (1 - a)) (ep : p = (a + b) / (1 - a)) (ehh : hh = (1 + k + p) / 2) :
    hh * (hh - 1) * (hh - k) * (hh - p) = a * b * (1 - a - b) / (1 - a) ^ 4 := by
  subst ehh ep ek
  field_simp
  ring

/-- For k = (1−b)/(1−a) and p = (a+b)/(1−a), with a, b > 0 and a ≠ 1, the factor T = 1/(2·hh) + (1+k)/(2·hh)² + 2k/(2·hh)³ equals (1−a)(1 + (2−a)(2−b))/4. -/
theorem coupling_factor_in_shape_parameters (a b k p hh : ℝ) (ha : 0 < a) (hb : 0 < b) (hne : 1 - a ≠ 0) (hne1 : 2 * hh ≠ 0)
    (hne2 : (2 * hh) ^ 2 ≠ 0) (hne3 : (2 * hh) ^ 3 ≠ 0) (ek : k = (1 - b) / (1 - a))
    (ep : p = (a + b) / (1 - a)) (ehh : hh = (1 + k + p) / 2) :
    1 / (2 * hh) + (1 + k) / (2 * hh) ^ 2 + 2 * k / (2 * hh) ^ 3 = (1 - a) * (1 + (2 - a) * (2 - b)) / 4 := by
  subst ehh ep ek
  field_simp
  ring

/-- For m > 0 and q2 = m/(1+m), let Rm = 3(1+m)/2 + 5(m²−m) + (4m²−m³)(1 − q2/3) − m³(1 − 2·q2/3 + q2²/5). Then Rm − 7(1−m)/2 equals Pm = 53(2m²−1)/15 + 26m/15 − 6m³/5 + 4/(3(1+m)) + 1/(5(1+m)²). -/
theorem final_integrand_partial_fractions (m Pm q2 Rm : ℝ) (hm : 0 < m)
    (ePm : Pm = 53 * (2 * m ^ 2 - 1) / 15 + 26 * m / 15 - 6 * m ^ 3 / 5 + 4 / (3 * (1 + m)) + 1 / (5 * (1 + m) ^ 2))
    (eq2 : q2 = m / (1 + m))
    (eRm : Rm = 3 * (1 + m) / 2 + 5 * (m ^ 2 - m) + (4 * m ^ 2 - m ^ 3) * (1 - q2 / 3) - m ^ 3 * (1 - 2 * q2 / 3 + q2 ^ 2 / 5)) :
    Rm - 7 * (1 - m) / 2 = Pm := by
  subst eRm eq2 ePm
  field_simp
  ring

end AlgebraicStepsForTheTermIn
